import Mathlib

/-!
# Blackbody infrared radiative dissociation: Planck occupation numbers and the rapid-exchange bound

An ion with harmonic vibrational modes exchanges photons with blackbody radiation at temperature T, undergoes thermalising collisions at frequency ω, and dissociates at an energy-dependent rate k(E). Brackets ⟨·⟩ denote Boltzmann averages.

Here b is β = 1/(k_B T), ep is a mode's quantum ε, and y is βε; the mode's Planck occupation number is n = 1/(exp(βε) − 1).

For bounding the dissociation rate constant from below, the population is written as the Boltzmann distribution times a function g with ⟨g²⟩ = 1. Then eta is η = √(1 − ⟨g⟩²), kk is the high-pressure rate constant k∞ = ⟨k⟩, and sg is σ = √(⟨k²⟩ − k∞²). Finally, gg is the difference Γ − k∞, where Γ = γ + ω and γ is the slowest radiative relaxation rate.
-/

open Real

namespace BlackbodyInfraredRadiativeDissociationPlanckOccupation

/-- For βε > 0, the Planck occupation number satisfies n = (n + 1)·exp(−βε). -/
theorem planck_occupation_eq_succ_mul_boltzmann_factor (y : ℝ) (hy : 0 < y) (hne : exp y - 1 ≠ 0) :
    1 / (exp y - 1) = (1 / (exp y - 1) + 1) * exp (-y) := by
  simp only [Real.exp_add, Real.exp_sub, Real.exp_neg]
  field_simp
  ring

/-- For positive η, σ, k∞ and Γ − k∞, the quadratic k∞ + (Γ − k∞)η² − 2ση equals k∞ − σ²/(Γ − k∞) plus the term (Γ − k∞)(η − σ/(Γ − k∞))². -/
theorem rapid_exchange_bound_complete_square (eta sg gg kk : ℝ) (heta : 0 < eta) (hsg : 0 < sg) (hgg : 0 < gg) (hkk : 0 < kk) :
    kk + gg * eta ^ 2 - 2 * sg * eta = kk - sg ^ 2 / gg + gg * (eta - sg / gg) ^ 2 := by
  field_simp
  ring

/-- For positive β and ε, the Planck occupation number satisfies −∂(ln n)/∂β = ε(1 + n), with ε held fixed. -/
theorem neg_deriv_log_planck_occupation (b ep : ℝ) (hb : 0 < b) (hep : 0 < ep) (hne : exp (b * ep) - 1 ≠ 0) :
    -deriv (fun b ↦ log (1 / (exp (b * ep) - 1))) b = ep * (1 + 1 / (exp (b * ep) - 1)) := by
  have hder : HasDerivAt (fun b ↦ log (1 / (exp (b * ep) - 1))) _ b :=
    ((hasDerivAt_const _ 1).fun_div (((hasDerivAt_id' _).mul_const ep).exp.sub_const 1) hne).log (by positivity)
  rw [hder.deriv]
  field_simp
  ring

end BlackbodyInfraredRadiativeDissociationPlanckOccupation
